import Mathlib

/-!
# Electron temperature of an InAlN/GaN transistor from its luminescence slope

A transistor's electroluminescence photon flux per unit energy is modelled as Φ ∝ E^p·exp(−βE), with β = 1/(kT) and electron temperature T. The apparent temperature Tₐ obeys 1/(kTₐ) = −d(lnΦ)/dE = β−p/E. A straight-line fit of lnΦ against E has slope −βₐ, where βₐ = β−p/E* and the sampled energies fix E*. Lifetimes at two bias points are assumed to follow τ = τ₀·exp(E_d·β).

Here kk is Boltzmann's constant k, tt is T, q is p, x is the photon energy E, and b is β; in the derivative with respect to q, however, x is E* and b is βₐ. A calibration tilt gg multiplies the readings by exp(gg·(E−Ē)), Ē being the mean sampled energy. La, Lb are lnτ and Ba, Bb are β at the two bias points. s1 and s2 are the standard errors of each lnτ and each β; errors are independent.
-/

open Real

namespace ElectronTemperatureOfAnInalnGan

/-- With the apparent temperature Tₐ = T/(1 − pkT/E), the expression Tₐ/(1 + pkTₐ/E) equals the electron temperature T, provided both denominators are nonzero. -/
theorem temperature_recovered_from_apparent_temperature (x kk tt q : ℝ) (hx : 0 < x) (hkk : 0 < kk) (htt : 0 < tt)
    (hne : 1 + q * kk * (tt / (1 - q * kk * tt / x)) / x ≠ 0)
    (hne1 : 1 - q * kk * tt / x ≠ 0) :
    tt / (1 - q * kk * tt / x) / (1 + q * kk * (tt / (1 - q * kk * tt / x)) / x) = tt := by
  grind

/-- For Tₐ = T/(1 − pkT/E) with nonzero denominator, the relative offset (Tₐ − T)/T equals pkTₐ/E. -/
theorem relative_offset_of_apparent_temperature (x kk tt q : ℝ) (hx : 0 < x) (hkk : 0 < kk) (htt : 0 < tt)
    (hne : 1 - q * kk * tt / x ≠ 0) :
    (tt / (1 - q * kk * tt / x) - tt) / tt = q * kk * (tt / (1 - q * kk * tt / x)) / x := by
  grind

/-- The derivative of the temperature T = 1/(kβ) with respect to β is −kT². -/
theorem temperature_derivative_with_respect_to_beta (b kk : ℝ) (hb : 0 < b) (hkk : 0 < kk) :
    deriv (fun b ↦ 1 / (kk * b)) b = (-kk) * (1 / (kk * b)) ^ 2 := by
  have hder : HasDerivAt (fun b ↦ 1 / (kk * b)) _ b :=
    (hasDerivAt_const _ 1).fun_div ((hasDerivAt_id' _).const_mul kk) (by positivity)
  rw [hder.deriv]
  ring

/-- At fixed βₐ and E*, the derivative of the inferred temperature T = 1/(k(βₐ + p/E*)) with respect to the assumed exponent p is −kT²/E*. -/
theorem temperature_derivative_with_respect_to_exponent (x b kk q : ℝ) (hx : 0 < x) (hb : 0 < b) (hkk : 0 < kk) (hne : kk * (b + q / x) ≠ 0) :
    deriv (fun q ↦ 1 / (kk * (b + q / x))) q = (-kk) * (1 / (kk * (b + q / x))) ^ 2 / x := by
  have hder : HasDerivAt (fun q ↦ 1 / (kk * (b + q / x))) _ q :=
    (hasDerivAt_const _ 1).fun_div ((((hasDerivAt_id' _).div_const x).const_add b).const_mul kk) hne
  rw [hder.deriv]
  field_simp
  ring

/-- If a calibration tilt gg shifts β to β − gg, the derivative of the inferred temperature T = 1/(k(β − gg)) with respect to gg is kT². -/
theorem temperature_derivative_with_respect_to_calibration_tilt (b kk gg : ℝ) (hb : 0 < b) (hkk : 0 < kk) (hne : kk * (b - gg) ≠ 0) :
    deriv (fun gg ↦ 1 / (kk * (b - gg))) gg = kk * (1 / (kk * (b - gg))) ^ 2 := by
  have hder : HasDerivAt (fun gg ↦ 1 / (kk * (b - gg))) _ gg :=
    (hasDerivAt_const _ 1).fun_div (((hasDerivAt_id' _).const_sub b).const_mul kk) hne
  rw [hder.deriv]
  field_simp
  ring

/-- For the activation energy E_d = (Lb − La)/(Bb − Ba), the sum of its four squared partial derivatives, each weighted by the variance of its variable, equals 2(s1² + E_d²·s2²)/(Bb − Ba)². The values of lnτ, β and the standard errors are taken as positive, and the two values of β as distinct. -/
theorem first_order_variance_of_lifetime_activation_energy (La Lb Ba Bb s1 s2 : ℝ) (hLa : 0 < La) (hLb : 0 < Lb) (hBa : 0 < Ba) (hBb : 0 < Bb)
    (hs1 : 0 < s1) (hs2 : 0 < s2) (hne : Bb - Ba ≠ 0) (hne1 : (Bb - Ba) ^ 2 ≠ 0) :
    s1 ^ 2 * ((deriv (fun La ↦ (Lb - La) / (Bb - Ba)) La) ^ 2 + (deriv (fun Lb ↦ (Lb - La) / (Bb - Ba)) Lb) ^ 2) + s2 ^ 2 * ((deriv (fun Ba ↦ (Lb - La) / (Bb - Ba)) Ba) ^ 2 + (deriv (fun Bb ↦ (Lb - La) / (Bb - Ba)) Bb) ^ 2) = 2 * (s1 ^ 2 + ((Lb - La) / (Bb - Ba)) ^ 2 * s2 ^ 2) / (Bb - Ba) ^ 2 := by
  have hder1 : HasDerivAt (fun La ↦ (Lb - La) / (Bb - Ba)) _ La :=
    ((hasDerivAt_id' _).const_sub Lb).div_const (Bb - Ba)
  have hder2 : HasDerivAt (fun Lb ↦ (Lb - La) / (Bb - Ba)) _ Lb :=
    ((hasDerivAt_id' _).sub_const La).div_const (Bb - Ba)
  have hder3 : HasDerivAt (fun Ba ↦ (Lb - La) / (Bb - Ba)) _ Ba :=
    (hasDerivAt_const _ (Lb - La)).fun_div ((hasDerivAt_id' _).const_sub Bb) hne
  have hder4 : HasDerivAt (fun Bb ↦ (Lb - La) / (Bb - Ba)) _ Bb :=
    (hasDerivAt_const _ (Lb - La)).fun_div ((hasDerivAt_id' _).sub_const Ba) hne
  rw [hder1.deriv, hder2.deriv, hder3.deriv, hder4.deriv]
  field_simp
  ring

end ElectronTemperatureOfAnInalnGan
